import Mathlib

/-!
# Ring-diagram integrand for the spin stiffness of the electron gas

Consider the uniform electron gas at zero temperature in Hartree units, with Fermi wave number k, density n = k³/(3π²), density of states N₀ = k/π² and L = 1/(πk). Momentum transfer q and imaginary frequency ν are scaled as z = q/(2k), u = ν/(qk). The free polarisation bubble is Π = N₀·gs. Its second derivative with respect to spin polarisation ζ, at ζ = 0, is −N₀·ws/9. The Coulomb interaction is vq = 4π/q², the screened interaction Wq = vq/(1 + vq·Π). The weight meas is the coefficient of dz du in ½ d³q/(2π)³ dν/(2π) for isotropic integrands even in ν, folded onto u > 0. The ring contribution to the spin stiffness, the second ζ-derivative of the correlation energy per electron, is taken to be the integral of meas·(Wq − vq)·∂²Π/∂ζ²/n over z and u. The theorems are algebraic identities for this integrand.
-/

open Real

namespace RingDiagramIntegrandForTheSpin

/-- For positive z and k, the weight of the momentum and frequency measure in the variables z and u equals 4k⁵z³/π³. -/
theorem momentum_frequency_measure_in_scaled_variables (z k meas : ℝ) (hz : 0 < z) (hk : 0 < k)
    (emeas : meas = 1 / 2 * (4 * π * (2 * k * z) ^ 2 * 2 * k / (2 * π) ^ 3) * (2 * 2 * k ^ 2 * z / (2 * π))) :
    meas = 4 * k ^ 5 * z ^ 3 / π ^ 3 := by
  subst emeas
  field_simp

/-- For positive z, k and gs, the screened interaction times the density of states is N₀·Wq = L/(z² + L·gs), with L = 1/(πk). -/
theorem screened_interaction_in_scaled_variables (z k gs vq Wq : ℝ) (hz : 0 < z) (hk : 0 < k) (hgs : 0 < gs)
    (evq : vq = 4 * π / (2 * k * z) ^ 2) (eWq : Wq = vq / (1 + vq * k * gs / π ^ 2)) :
    k / π ^ 2 * Wq = 1 / (π * k) / (z ^ 2 + gs / (π * k)) := by
  subst eWq evq
  field_simp
  ring

/-- For positive z, k, gs and ws, the ring integrand of the spin stiffness, meas·(Wq − vq)·(−N₀·ws/9)/n, equals (4/(3π³))·z·gs·ws/(z² + L·gs). -/
theorem ring_spin_stiffness_integrand_in_scaled_variables (z k gs ws vq Wq meas : ℝ) (hz : 0 < z) (hk : 0 < k) (hgs : 0 < gs) (hws : 0 < ws)
    (evq : vq = 4 * π / (2 * k * z) ^ 2) (eWq : Wq = vq / (1 + vq * k * gs / π ^ 2))
    (emeas : meas = 1 / 2 * (4 * π * (2 * k * z) ^ 2 * 2 * k / (2 * π) ^ 3) * (2 * 2 * k ^ 2 * z / (2 * π))) :
    meas * (Wq - vq) * ((-k) * ws / (9 * π ^ 2)) / (k ^ 3 / (3 * π ^ 2)) = 4 / (3 * π ^ 3) * z * gs * ws / (z ^ 2 + gs / (π * k)) := by
  subst emeas eWq evq
  field_simp
  ring

end RingDiagramIntegrandForTheSpin
